import Mathlib

/-!
# Stability limit of throttle-valve pressure control with gauge lag

A chamber of fixed volume Vv holds ideal gas at uniform, constant temperature. Gas enters at constant throughput q (pressure times volume per time). At the set-point pressure Pp the steady pumping speed is s0 = q/Pp. The deviations from Pp are dp for the chamber pressure and dm for the gauge reading; dz is the time integral of dm, zero at steady state. A controller sets the pumping speed to s0 + c1·dm + c2·dz, with proportional gain c1 and integral gain c2. The gauge is a first-order lag with reciprocal time constant g.

The characteristic cubic in λ is factored as (λ + rho)(λ² + b·λ + cc), where −rho is a real root. The loop's stability limit is c2·Pp/Vv = (s0/Vv + g)(s0/Vv + c1·Pp/Vv). At fixed s0, al = s0/Vv + g, and Pm denotes the set-point pressure al·s0/(c2 − al·c1).
-/

open Real

namespace StabilityLimitOfThrottleValvePressure

/-- With the gauge deviation and its time integral at zero, the derivative of the rate of pressure change with respect to the chamber pressure deviation is −s0/Vv. -/
theorem deriv_pressure_rate_wrt_chamber_pressure (q s0 Pp Vv dp c1 c2 : ℝ) (hq : 0 < q) (hs0 : 0 < s0) (hPp : 0 < Pp) (hVv : 0 < Vv)
    (hdp : 0 < dp) (hc1 : 0 < c1) (hc2 : 0 < c2) :
    deriv (fun dp ↦ (q - (s0 + c1 * 0 + c2 * 0) * (Pp + dp)) / Vv) dp = (-s0) / Vv := by
  have hder : HasDerivAt (fun dp ↦ (q - (s0 + c1 * 0 + c2 * 0) * (Pp + dp)) / Vv) _ dp :=
    ((((hasDerivAt_id' _).const_add Pp).const_mul (s0 + c1 * 0 + c2 * 0)).const_sub q).div_const Vv
  rw [hder.deriv]
  ring

/-- With the chamber at its set-point pressure, the derivative of the rate of pressure change with respect to the gauge deviation is −c1·Pp/Vv. -/
theorem deriv_pressure_rate_wrt_gauge_reading (q s0 Pp Vv dm dz c1 c2 : ℝ) (hq : 0 < q) (hs0 : 0 < s0) (hPp : 0 < Pp) (hVv : 0 < Vv)
    (hdm : 0 < dm) (hdz : 0 < dz) (hc1 : 0 < c1) (hc2 : 0 < c2) :
    deriv (fun dm ↦ (q - (s0 + c1 * dm + c2 * dz) * (Pp + 0)) / Vv) dm = (-c1) * Pp / Vv := by
  have hder : HasDerivAt (fun dm ↦ (q - (s0 + c1 * dm + c2 * dz) * (Pp + 0)) / Vv) _ dm :=
    ((((((hasDerivAt_id' _).const_mul c1).const_add s0).add_const (c2 * dz)).mul_const (Pp + 0)).const_sub q).div_const Vv
  rw [hder.deriv]
  ring

/-- With the chamber at its set-point pressure, the derivative of the rate of pressure change with respect to the time integral of the gauge deviation is −c2·Pp/Vv. -/
theorem deriv_pressure_rate_wrt_integrated_error (q s0 Pp Vv dm dz c1 c2 : ℝ) (hq : 0 < q) (hs0 : 0 < s0) (hPp : 0 < Pp) (hVv : 0 < Vv)
    (hdm : 0 < dm) (hdz : 0 < dz) (hc1 : 0 < c1) (hc2 : 0 < c2) :
    deriv (fun dz ↦ (q - (s0 + c1 * dm + c2 * dz) * (Pp + 0)) / Vv) dz = (-c2) * Pp / Vv := by
  have hder : HasDerivAt (fun dz ↦ (q - (s0 + c1 * dm + c2 * dz) * (Pp + 0)) / Vv) _ dz :=
    (((((hasDerivAt_id' _).const_mul c2).const_add (s0 + c1 * dm)).mul_const (Pp + 0)).const_sub q).div_const Vv
  rw [hder.deriv]
  ring

/-- For the factored characteristic cubic, the product of the λ² and λ coefficients minus the constant term equals b·(rho² + cc + rho·b). -/
theorem routh_hurwitz_difference_factored (rho b cc : ℝ) (hrho : 0 < rho) (hb : 0 < b) (hcc : 0 < cc) :
    (rho + b) * (cc + rho * b) - rho * cc = b * (rho ^ 2 + cc + rho * b) := by
  ring

/-- With the steady pumping speed written as q/Pp, dividing the right-hand side of the stability limit by Pp/Vv gives (q/(Pp·Vv) + g)(q/Pp² + c1). -/
theorem integral_gain_limit_at_fixed_throughput (g q Pp Vv c1 : ℝ) (hg : 0 < g) (hq : 0 < q) (hPp : 0 < Pp) (hVv : 0 < Vv) (hc1 : 0 < c1) :
    (q / (Pp * Vv) + g) * (q / (Pp * Vv) + c1 * Pp / Vv) / (Pp / Vv) = (q / (Pp * Vv) + g) * (q / Pp ^ 2 + c1) := by
  field_simp

end StabilityLimitOfThrottleValvePressure
